import Mathlib

/-!
# Slowing of a spinning sphere in a gas with surface slip

A homogeneous sphere spins in an ideal gas, slowed by gas drag alone. The flow is slow, and the mean free path is much smaller than the sphere. b is the sphere's radius, den its density, w its angular velocity, vis the gas viscosity, pp the pressure, sg the fraction of molecules re-emitted diffusely (the rest reflect specularly), and q = kT/m, with temperature T and molecular mass m. z and zz denote the slip length, kx = 3·zz/b, and alx = −(dw/dt)/w is the relative deceleration rate. r is the distance from the centre, th the polar angle from the rotation axis. In the theorems without b, the radius is the unit of length and the gas does not slip. For flow varying in time t as exp(s·t), kap = √(s·ρ/vis) in these units, with gas density ρ.
-/

open Real

namespace SlowingOfASpinningSphereIn

/-- For the azimuthal flow with amplitude w·b³/(1 + 3z/b), the equator of the sphere outruns the adjacent gas by the slip length times the magnitude of the shear rate. -/
theorem rotating_flow_satisfies_slip_condition (b z w : ℝ) (hb : 0 < b) (hz : 0 < z) (hw : 0 < w) :
    w * b - w * b ^ 3 / (1 + 3 * z / b) / b ^ 2 = (-z) * (b * deriv (fun r ↦ w * b ^ 3 / (1 + 3 * z / b) / r ^ 3) b) := by
  have hder : HasDerivAt (fun r ↦ w * b ^ 3 / (1 + 3 * z / b) / r ^ 3) _ b :=
    (hasDerivAt_const _ (w * b ^ 3 / (1 + 3 * z / b))).fun_div ((hasDerivAt_id' _).fun_pow 3) (by positivity)
  rw [hder.deriv]
  field_simp
  ring

/-- For the azimuthal velocity sin(th)/r², the derivative of its square along the rotation axis is −6 sin²(th) cos(th)/r⁵. -/
theorem axial_derivative_of_squared_azimuthal_velocity (r th : ℝ) (hr : 0 < r) (hth : 0 < th) :
    cos th * deriv (fun r ↦ (sin th) ^ 2 / r ^ 4) r - sin th / r * deriv (fun th ↦ (sin th) ^ 2 / r ^ 4) th = (-6) * (sin th) ^ 2 * cos th / r ^ 5 := by
  have hder1 : HasDerivAt (fun r ↦ (sin th) ^ 2 / r ^ 4) _ r :=
    (hasDerivAt_const _ ((sin th) ^ 2)).fun_div ((hasDerivAt_id' _).fun_pow 4) (by positivity)
  have hder2 : HasDerivAt (fun th ↦ (sin th) ^ 2 / r ^ 4) _ th :=
    ((hasDerivAt_id' _).sin.fun_pow 2).div_const (r ^ 4)
  rw [hder1.deriv, hder2.deriv]
  field_simp
  ring

/-- At equal surface speed, the surface shear rate of the flow varying as exp(s·t) is 1 + kap²/(3(1 + kap)) times that of the steady flow. -/
theorem surface_shear_ratio_of_unsteady_to_steady_flow (kap : ℝ) (hkap : 0 < kap) :
    (-(1 * deriv (fun r ↦ exp ((-kap) * r) * (1 + kap * r) / r ^ 2 / r) 1)) / (3 * (exp ((-kap) * 1) * (1 + kap * 1) / 1 ^ 2)) = 1 + kap ^ 2 / (3 * (1 + kap)) := by
  have hder : HasDerivAt (fun r ↦ exp ((-kap) * r) * (1 + kap * r) / r ^ 2 / r) _ 1 :=
    ((((hasDerivAt_id' _).const_mul (-kap)).exp.fun_mul (((hasDerivAt_id' _).const_mul kap).const_add 1)).fun_div ((hasDerivAt_id' _).fun_pow 2) (by positivity)).fun_div (hasDerivAt_id' _) (by positivity)
  rw [hder.deriv]
  field_simp
  ring

/-- The local scaling exponent of the slip-formula deceleration rate with respect to pressure is kx/(1 + kx), with the other parameters held fixed. -/
theorem pressure_exponent_of_deceleration_rate (b vis den q sg pp zz kx alx : ℝ) (hb : 0 < b) (hvis : 0 < vis) (hden : 0 < den)
    (hq : 0 < q) (hsg : 0 < sg) (hpp : 0 < pp) (hne : den * b ^ 2 * (1 + kx) ≠ 0)
    (hne1 : alx ≠ 0)
    (hne2 : den * b ^ 2 * (1 + 3 * ((2 - sg) / sg * vis / pp * √(π * q / 2)) / b) ≠ 0)
    (hne3 : 1 + kx ≠ 0) (ezz : zz = (2 - sg) / sg * vis / pp * √(π * q / 2))
    (ekx : kx = 3 * zz / b) (ealx : alx = 15 * vis / (den * b ^ 2 * (1 + kx))) :
    pp * deriv (fun pp ↦ 15 * vis / (den * b ^ 2 * (1 + 3 * ((2 - sg) / sg * vis / pp * √(π * q / 2)) / b))) pp / alx = kx / (1 + kx) := by
  subst ealx ekx ezz
  have hder : HasDerivAt (fun pp ↦ 15 * vis / (den * b ^ 2 * (1 + 3 * ((2 - sg) / sg * vis / pp * √(π * q / 2)) / b))) _ pp :=
    (hasDerivAt_const _ (15 * vis)).fun_div (((((((hasDerivAt_const _ ((2 - sg) / sg * vis)).fun_div (hasDerivAt_id' _) (by positivity)).mul_const (√(π * q / 2))).const_mul 3).div_const b).const_add 1).const_mul (den * b ^ 2)) hne2
  rw [hder.deriv]
  field_simp
  ring

/-- The local scaling exponent of the slip-formula deceleration rate with respect to the sphere's radius is −(2 + kx)/(1 + kx), with the other parameters held fixed. -/
theorem radius_exponent_of_deceleration_rate (b vis den q sg pp zz kx alx : ℝ) (hb : 0 < b) (hvis : 0 < vis) (hden : 0 < den)
    (hq : 0 < q) (hsg : 0 < sg) (hpp : 0 < pp) (hne : den * b ^ 2 * (1 + kx) ≠ 0)
    (hne1 : alx ≠ 0)
    (hne2 : den * b ^ 2 * (1 + 3 * ((2 - sg) / sg * vis / pp * √(π * q / 2)) / b) ≠ 0)
    (hne3 : 1 + kx ≠ 0) (ezz : zz = (2 - sg) / sg * vis / pp * √(π * q / 2))
    (ekx : kx = 3 * zz / b) (ealx : alx = 15 * vis / (den * b ^ 2 * (1 + kx))) :
    b * deriv (fun b ↦ 15 * vis / (den * b ^ 2 * (1 + 3 * ((2 - sg) / sg * vis / pp * √(π * q / 2)) / b))) b / alx = (-(2 + kx)) / (1 + kx) := by
  subst ealx ekx ezz
  have hder : HasDerivAt (fun b ↦ 15 * vis / (den * b ^ 2 * (1 + 3 * ((2 - sg) / sg * vis / pp * √(π * q / 2)) / b))) _ b :=
    (hasDerivAt_const _ (15 * vis)).fun_div ((((hasDerivAt_id' _).fun_pow 2).const_mul den).fun_mul (((hasDerivAt_const _ (3 * ((2 - sg) / sg * vis / pp * √(π * q / 2)))).fun_div (hasDerivAt_id' _) (by positivity)).const_add 1)) hne2
  rw [hder.deriv]
  field_simp
  ring

/-- The local scaling exponent of the slip-formula deceleration rate with respect to viscosity is 1/(1 + kx), with the other parameters held fixed. -/
theorem viscosity_exponent_of_deceleration_rate (b vis den q sg pp zz kx alx : ℝ) (hb : 0 < b) (hvis : 0 < vis) (hden : 0 < den)
    (hq : 0 < q) (hsg : 0 < sg) (hpp : 0 < pp) (hne : den * b ^ 2 * (1 + kx) ≠ 0)
    (hne1 : alx ≠ 0)
    (hne2 : den * b ^ 2 * (1 + 3 * ((2 - sg) / sg * vis / pp * √(π * q / 2)) / b) ≠ 0)
    (hne3 : 1 + kx ≠ 0) (ezz : zz = (2 - sg) / sg * vis / pp * √(π * q / 2))
    (ekx : kx = 3 * zz / b) (ealx : alx = 15 * vis / (den * b ^ 2 * (1 + kx))) :
    vis * deriv (fun vis ↦ 15 * vis / (den * b ^ 2 * (1 + 3 * ((2 - sg) / sg * vis / pp * √(π * q / 2)) / b))) vis / alx = 1 / (1 + kx) := by
  subst ealx ekx ezz
  have hder : HasDerivAt (fun vis ↦ 15 * vis / (den * b ^ 2 * (1 + 3 * ((2 - sg) / sg * vis / pp * √(π * q / 2)) / b))) _ vis :=
    ((hasDerivAt_id' _).const_mul 15).fun_div ((((((((hasDerivAt_id' _).const_mul ((2 - sg) / sg)).div_const pp).mul_const (√(π * q / 2))).const_mul 3).div_const b).const_add 1).const_mul (den * b ^ 2)) hne2
  rw [hder.deriv]
  field_simp
  ring

/-- The local scaling exponent of the slip-formula deceleration rate with respect to q = kT/m is −kx/(2(1 + kx)), with viscosity and the other parameters held fixed. -/
theorem thermal_exponent_of_deceleration_rate (b vis den q sg pp zz kx alx : ℝ) (hb : 0 < b) (hvis : 0 < vis) (hden : 0 < den)
    (hq : 0 < q) (hsg : 0 < sg) (hpp : 0 < pp) (hne : den * b ^ 2 * (1 + kx) ≠ 0)
    (hne1 : alx ≠ 0)
    (hne2 : den * b ^ 2 * (1 + 3 * ((2 - sg) / sg * vis / pp * √(π * q / 2)) / b) ≠ 0)
    (hne3 : 2 * (1 + kx) ≠ 0) (ezz : zz = (2 - sg) / sg * vis / pp * √(π * q / 2))
    (ekx : kx = 3 * zz / b) (ealx : alx = 15 * vis / (den * b ^ 2 * (1 + kx))) :
    q * deriv (fun q ↦ 15 * vis / (den * b ^ 2 * (1 + 3 * ((2 - sg) / sg * vis / pp * √(π * q / 2)) / b))) q / alx = (-kx) / (2 * (1 + kx)) := by
  subst ealx ekx ezz
  have hder : HasDerivAt (fun q ↦ 15 * vis / (den * b ^ 2 * (1 + 3 * ((2 - sg) / sg * vis / pp * √(π * q / 2)) / b))) _ q :=
    (hasDerivAt_const _ (15 * vis)).fun_div (((((((((hasDerivAt_id' _).const_mul π).div_const 2).sqrt (by positivity)).const_mul ((2 - sg) / sg * vis / pp)).const_mul 3).div_const b).const_add 1).const_mul (den * b ^ 2)) hne2
  rw [hder.deriv]
  field_simp
  rw [Real.sq_sqrt (by positivity)]
  ring

end SlowingOfASpinningSphereIn
